import Mathlib

/-!
# Surface term of a Coulomb lattice sum: sphere in a dielectric and slab of charged sheets

In Gaussian units, a crystal has Ns neutral cells of volume Vs and dipole magnitude Ms. Its Coulomb energy per cell is the Ewald energy plus a surface term. For a sphere (radius³ = 3·Ns·Vs/(4π)), we assume the vacuum surface term 2π·Ms²/(3·Vs) and, in surroundings of dielectric constant ep, the reaction field [2(ep − 1)/(2·ep + 1)]·Ns·Ms/radius³.

In the slab model, each cell has base area As, height cs and uniform sheets of charge ±qs separated by x·cs (0 < x < 1). The field is 4π·qs/As within pairs and zero between them; the energy density is field²/(8π). The Ewald energy is 2π/(As·cs) times the sum of |S|²/G² over G = 2πm/cs, with nonzero integer m and squared structure factor |S|² = 4·qs²·sin²(πmx). Its value, (2π·qs²·cs/As)·x(1 − x), is taken as given. The theorems verify algebraic steps.
-/

open Real

namespace SurfaceTermOfACoulombLattice

/-- Adding −½·Ms times the reaction field to the vacuum surface term of a sphere gives 2π·Ms²/((2·ep + 1)·Vs). -/
theorem surface_term_of_sphere_in_dielectric (ep Ms Vs Ns : ℝ) (hep : 0 < ep) (hMs : 0 < Ms) (hVs : 0 < Vs) (hNs : 0 < Ns) :
    2 * π * Ms ^ 2 / (3 * Vs) - 1 / 2 * Ms * (2 * (ep - 1) / (2 * ep + 1)) * Ns * Ms / (3 * Ns * Vs / (4 * π)) = 2 * π * Ms ^ 2 / ((2 * ep + 1) * Vs) := by
  field_simp
  ring

/-- The energy density of the field 4π·qs/As, times the volume As·cs·x between the two sheets of a pair, equals the slab energy per cell 2π·qs²·cs·x/As. -/
theorem slab_field_energy_per_cell (qs cs As x : ℝ) (hqs : 0 < qs) (hcs : 0 < cs) (hAs : 0 < As) (hx : 0 < x) :
    (4 * π * qs / As) ^ 2 * As * cs * x / (8 * π) = 2 * π * qs ^ 2 * cs * x / As := by
  field_simp
  ring

/-- The factors 2π/(As·cs), 2 for the two signs of m, 4·qs² from |S|² and (cs/(2π))² from 1/G² multiply to 4·qs²·cs/(π·As), the prefactor of the Ewald series for the sheets. -/
theorem prefactor_of_sheet_ewald_series (qs cs As : ℝ) (hqs : 0 < qs) (hcs : 0 < cs) (hAs : 0 < As) :
    2 * π / (As * cs) * 2 * 4 * qs ^ 2 * (cs / (2 * π)) ^ 2 = 4 * qs ^ 2 * cs / (π * As) := by
  field_simp

/-- The slab energy (2π·qs²·cs/As)·x minus the Ewald energy (2π·qs²·cs/As)·x(1 − x) equals the slab surface term: 2π times the square of the cell dipole magnitude qs·cs·x, divided by the cell volume As·cs. -/
theorem slab_minus_ewald_energy_eq_surface_term (qs cs As x : ℝ) (hqs : 0 < qs) (hcs : 0 < cs) (hAs : 0 < As) (hx : 0 < x) :
    2 * π * qs ^ 2 * cs / As * (x - x * (1 - x)) = 2 * π * (qs * cs * x) ^ 2 / (As * cs) := by
  field_simp
  ring

/-- The energy that the period-averaged field 4π·qs·x/As stores in the cell volume As·cs equals the slab surface term 2π·(qs·cs·x)²/(As·cs). -/
theorem mean_field_energy_eq_surface_term (qs cs As x : ℝ) (hqs : 0 < qs) (hcs : 0 < cs) (hAs : 0 < As) (hx : 0 < x) :
    (4 * π * qs * x / As) ^ 2 * As * cs / (8 * π) = 2 * π * (qs * cs * x) ^ 2 / (As * cs) := by
  field_simp
  ring

/-- Moving charge x·qs per area As from the positive outer sheet to the negative one leaves fields (4π·qs/As)(1 − x) within pairs and −(4π·qs/As)·x in the gaps. Their energy over the fractions x and 1 − x of a cell equals the Ewald energy (2π·qs²·cs/As)·x(1 − x). -/
theorem compensated_slab_energy_eq_ewald_energy (qs cs As x : ℝ) (hqs : 0 < qs) (hcs : 0 < cs) (hAs : 0 < As) (hx : 0 < x) :
    (4 * π * qs / As) ^ 2 * (x * (1 - x) ^ 2 + (1 - x) * x ^ 2) * As * cs / (8 * π) = 2 * π * qs ^ 2 * cs / As * x * (1 - x) := by
  field_simp
  ring

end SurfaceTermOfACoulombLattice
